import Mathlib

/-!
# Bridge duality and the percolation threshold in a random conductor network

In a square lattice of random conductors, each bond's conductance falls exponentially with a random variable x between 0 and 1. Duality relates such a network to one with reciprocal conductances. A five-bond bridge is a small example: r1 and r2 are the conductances from the input terminal to two inner nodes, r3 and r4 those from the same two nodes, in that order, to the output terminal, and r5 the one between the nodes. Gdirect is the conductance between the terminals. Gdual is that of the dual bridge, where every conductance is replaced by its reciprocal and bonds 2 and 3 trade places. All conductances are in units of one fixed reference conductance.

For a tilt 0 < e < 1, x has the probability density 1 + e(1 − 2x). The critical value xcs = 1/2 − (√(1 + e²) − 1)/(2e) is where the fraction of bonds with smaller x reaches the percolation threshold 1/2.
-/

open Real

namespace BridgeDualityAndThePercolationThreshold

/-- For positive bond conductances, the conductance of the five-bond bridge times that of its dual bridge equals 1, in units of the reference conductance squared. -/
theorem bridge_conductance_mul_dual_eq_one (r1 r2 r3 r4 r5 Gdirect Gdual : ℝ) (hr1 : 0 < r1) (hr2 : 0 < r2) (hr3 : 0 < r3)
    (hr4 : 0 < r4) (hr5 : 0 < r5)
    (eGdirect : Gdirect = (r5 * (r1 + r2) * (r3 + r4) + r1 * r3 * (r2 + r4) + r2 * r4 * (r1 + r3)) / ((r1 + r3) * (r2 + r4) + r5 * (r1 + r2 + r3 + r4)))
    (eGdual : Gdual = (1 / r5 * (1 / r1 + 1 / r3) * (1 / r2 + 1 / r4) + 1 / r1 * (1 / r2) * (1 / r3 + 1 / r4) + 1 / r3 * (1 / r4) * (1 / r1 + 1 / r2)) / ((1 / r1 + 1 / r2) * (1 / r3 + 1 / r4) + 1 / r5 * (1 / r1 + 1 / r3 + 1 / r2 + 1 / r4))) :
    Gdirect * Gdual = 1 := by
  subst eGdual eGdirect
  field_simp
  ring

/-- At the critical value xcs, the tilted density 1 + e(1 − 2x) equals √(1 + e²). -/
theorem tilted_density_at_critical_value (e xcs : ℝ) (he : 0 < e) (excs : xcs = 1 / 2 - (√(1 + e ^ 2) - 1) / (2 * e)) :
    1 + e * (1 - 2 * xcs) = √(1 + e ^ 2) := by
  subst excs
  field_simp
  ring

end BridgeDualityAndThePercolationThreshold
